import Mathlib

/-!
# Thermal expansion and bending heat balance of a loaded wire

A wire under static tension is bent periodically, which heats and cools it locally. Strains are small, the surface is thermally insulated and heat flow along the axis is neglected.

For the static strain, s is the tensile stress, a the linear expansion coefficient at zero stress, and t the temperature deviation from ambient. Young's modulus is Y·(1 + b·t), so Y is its ambient value and b its relative temperature coefficient, taken as positive here.

For the bending, the temperature deviation is split into thermal modes of the cross-section. For one mode, th is its temperature coefficient, w the angular frequency times the mode's relaxation time, and p the phase angle, with the bending stress proportional to cos p. B is the amplitude th would have without heat conduction.
-/

open Real

namespace ThermalExpansionAndBendingHeatBalance

/-- At ambient temperature and fixed tensile stress s, the derivative of the axial strain with respect to temperature is a − b·s/Y. -/
theorem expansion_coefficient_under_tensile_load (a b s Y : ℝ) (ha : 0 < a) (hb : 0 < b) (hs : 0 < s) (hY : 0 < Y)
    (hne : Y * (1 + b * 0) ≠ 0) :
    deriv (fun t ↦ s / (Y * (1 + b * t)) + a * t) 0 = a - b * s / Y := by
  have hder : HasDerivAt (fun t ↦ s / (Y * (1 + b * t)) + a * t) _ 0 :=
    ((hasDerivAt_const _ s).fun_div ((((hasDerivAt_id' _).const_mul b).const_add 1).const_mul Y) (by positivity)).fun_add ((hasDerivAt_id' _).const_mul a)
  rw [hder.deriv]
  field_simp
  ring

/-- The given oscillation th of a thermal mode satisfies the mode's heat balance under periodic bending, w·d(th)/dp + th = B·w·sin p. -/
theorem thermal_mode_oscillation_satisfies_heat_balance (w B p th : ℝ) (hw : 0 < w) (hB : 0 < B) (hp : 0 < p)
    (eth : th = (-B) * (w ^ 2 * cos p - w * sin p) / (1 + w ^ 2)) :
    w * deriv (fun p ↦ (-B) * (w ^ 2 * cos p - w * sin p) / (1 + w ^ 2)) p + th = B * w * sin p := by
  subst eth
  have hder : HasDerivAt (fun p ↦ (-B) * (w ^ 2 * cos p - w * sin p) / (1 + w ^ 2)) _ p :=
    ((((hasDerivAt_id' _).cos.const_mul (w ^ 2)).fun_sub ((hasDerivAt_id' _).sin.const_mul w)).const_mul (-B)).div_const (1 + w ^ 2)
  rw [hder.deriv]
  field_simp
  ring

end ThermalExpansionAndBendingHeatBalance
